import Mathlib

/-!
# Stationary Ge-rich layer ahead of an oxidation front in SiGe

A planar oxidation front advances at constant speed vs into a SiGe alloy with bulk Ge fraction xb. The Ge fraction of the new oxide's cations is kk times that of the alloy at the interface (partition coefficient, physically kk < 1). Rejected Ge diffuses into the alloy by Fick's law with constant interdiffusion coefficient Ds. At depth zz from the moving interface, the stationary Ge fraction is prof = x(zz) = xb + xb·(1/kk − 1)·exp(−vs·zz/Ds); x′ is its derivative with respect to zz. Fluxes are divided by the atomic density. The abbreviation bb = kk − 1/2 occurs in the transient from a uniform alloy. For a composition-dependent coefficient D(x), the stationary profile obeys −(x − xb)·dz/dx = D(x)/vs, with z the depth; there ee = x − xb is the local Ge enrichment and AA its interface value.
-/

open Real

namespace StationaryGeRichLayerAheadOf

/-- At every depth zz > 0 the stationary profile satisfies Ds·x′ + vs·x = vs·xb: the net Ge flux toward the interface, from diffusion and lattice motion together, equals its bulk value. -/
theorem stationary_profile_carries_uniform_ge_flux (zz Ds vs kk xb prof : ℝ) (hzz : 0 < zz) (hDs : 0 < Ds) (hvs : 0 < vs) (hkk : 0 < kk)
    (hxb : 0 < xb) (eprof : prof = xb + xb * (1 / kk - 1) * exp ((-vs) * zz / Ds)) :
    Ds * deriv (fun zz ↦ xb + xb * (1 / kk - 1) * exp ((-vs) * zz / Ds)) zz + vs * prof = vs * xb := by
  subst eprof
  have hder : HasDerivAt (fun zz ↦ xb + xb * (1 / kk - 1) * exp ((-vs) * zz / Ds)) _ zz :=
    ((((hasDerivAt_id' _).const_mul (-vs)).div_const Ds).exp.const_mul (xb * (1 / kk - 1))).const_add xb
  rw [hder.deriv]
  field_simp
  ring

/-- For the stationary profile, the Si brought to the interface by diffusion, −Ds·x′(0), and by the lattice, vs·(1 − x(0)), adds up to the bulk Si flux vs·(1 − xb). -/
theorem si_supply_at_interface_equals_bulk_si_flux (Ds vs kk xb : ℝ) (hDs : 0 < Ds) (hvs : 0 < vs) (hkk : 0 < kk) (hxb : 0 < xb) :
    (-Ds) * deriv (fun zz ↦ xb + xb * (1 / kk - 1) * exp ((-vs) * zz / Ds)) 0 + vs * (1 - (xb + xb * (1 / kk - 1) * exp ((-vs) * 0 / Ds))) = vs * (1 - xb) := by
  have hder : HasDerivAt (fun zz ↦ xb + xb * (1 / kk - 1) * exp ((-vs) * zz / Ds)) _ 0 :=
    ((((hasDerivAt_id' _).const_mul (-vs)).div_const Ds).exp.const_mul (xb * (1 / kk - 1))).const_add xb
  rw [hder.deriv]
  field_simp
  ring

/-- With bb = kk − 1/2, the quantity 1/4 − bb² equals kk·(1 − kk). -/
theorem quarter_minus_shifted_partition_coefficient_squared (kk bb : ℝ) (hkk : 0 < kk) (ebb : bb = kk - 1 / 2) :
    1 / 4 - bb ^ 2 = kk * (1 - kk) := by
  subst ebb
  ring

/-- The depth z(ee) = (1 + 2·xb)·ln(AA/ee) + 2·(AA − ee) satisfies −ee·dz/dee = 1 + 2·(xb + ee) for ee > 0. This is the stationary profile equation for the particular choice D(x)/vs = 1 + 2x, with lengths dimensionless. -/
theorem depth_solves_stationary_equation_for_linear_diffusivity_example (ee AA xb : ℝ) (hee : 0 < ee) (hAA : 0 < AA) (hxb : 0 < xb) :
    (-ee) * deriv (fun ee ↦ (1 + 2 * xb) * log (AA / ee) + 2 * (AA - ee)) ee = 1 + 2 * (xb + ee) := by
  have hder : HasDerivAt (fun ee ↦ (1 + 2 * xb) * log (AA / ee) + 2 * (AA - ee)) _ ee :=
    ((((hasDerivAt_const _ AA).fun_div (hasDerivAt_id' _) (by positivity)).log (by positivity)).const_mul (1 + 2 * xb)).fun_add (((hasDerivAt_id' _).const_sub AA).const_mul 2)
  rw [hder.deriv]
  field_simp
  ring

end StationaryGeRichLayerAheadOf
